import Mathlib

/-!
# Hahn echo and free decay of a qubit under 1/f frequency noise: substitutions in the decay exponent

A qubit's angular transition frequency fluctuates as stationary, zero-mean Gaussian noise with two-sided spectrum Aa/|ω| for ω_l ≤ |ω| ≤ ω_h, and zero elsewhere; Aa > 0 is the noise strength. After total duration t, the coherence is exp(−χ), with χ = (Aa/2π) ∫ |Y(ω)|²/ω dω from ω_l to ω_h. The filter function |Y(ω)|² is 16 sin⁴(ωt/4)/ω² for a Hahn echo (an instantaneous π pulse at t/2) and 4 sin²(ωt/2)/ω² for free decay. The dimensionless frequency x is ωt/4 for the echo and ωt/2 for free decay.

The parts of the echo integral ∫ sin⁴x/x³ dx below and above the band are at most x_l²/2 and 1/(2x_h²), where x_l = ω_l t/4 and x_h = ω_h t/4. The symbol w is a band edge in angular frequency, ω_l or ω_h. These formulas and bounds are taken as given; the theorems are algebraic rewritings of them.
-/

open Real

namespace HahnEchoAndFreeDecayOf

/-- At ω = 4x/t, the integrand (Aa/2π)·16 sin⁴(ωt/4)/ω³ of the echo exponent, multiplied by the factor dω/dx = 4/t, equals (Aa t²/2π)·sin⁴x/x³. -/
theorem echo_integrand_in_dimensionless_frequency (x t Aa : ℝ) (hx : 0 < x) (ht : 0 < t) (hAa : 0 < Aa) :
    Aa / (2 * π) * 16 * (sin (4 * x / t * t / 4)) ^ 4 / (4 * x / t) ^ 3 * 4 / t = Aa * t ^ 2 / (2 * π) * (sin x) ^ 4 / x ^ 3 := by
  field_simp
  ring

/-- For a lower band edge w, with x_l = wt/4, the expression x_l²/2 that bounds the part of the echo integral below the band equals (wt)²/32. -/
theorem lower_edge_bound_in_angular_frequency (w t : ℝ) (hw : 0 < w) (ht : 0 < t) :
    (w * t / 4) ^ 2 / 2 = (w * t) ^ 2 / 32 := by
  ring

/-- For an upper band edge w, with x_h = wt/4, the expression 1/(2x_h²) that bounds the part of the echo integral above the band equals 8/(wt)². -/
theorem upper_edge_bound_in_angular_frequency (w t : ℝ) (hw : 0 < w) (ht : 0 < t) :
    1 / (2 * (w * t / 4) ^ 2) = 8 / (w * t) ^ 2 := by
  ring

/-- At ω = 2x/t, the integrand (Aa/2π)·4 sin²(ωt/2)/ω³ of the free-decay exponent, multiplied by the factor dω/dx = 2/t, equals (Aa t²/2π)·sin²x/x³. -/
theorem free_decay_integrand_in_dimensionless_frequency (x t Aa : ℝ) (hx : 0 < x) (ht : 0 < t) (hAa : 0 < Aa) :
    Aa / (2 * π) * 4 * (sin (2 * x / t * t / 2)) ^ 2 / (2 * x / t) ^ 3 * 2 / t = Aa * t ^ 2 / (2 * π) * (sin x) ^ 2 / x ^ 3 := by
  field_simp
  ring

end HahnEchoAndFreeDecayOf
